import Mathlib

/-!
# Burial and desorption of a surface-segregated dopant

A film grows at the rate G in layers of thickness a, with dopant atoms on its surface. The dopant source has been shut off. Each completed layer buries the fraction p of the dopant then on the surface, and the rest moves up onto the new surface. Between completions the surface dopant desorbs with the first-order rate constant k. Both p and k are independent of the surface density and of G; buried atoms do not move, and desorbed atoms do not return.

The fraction of surface dopant that survives desorption during one layer is s = exp(−k·a/G), written t where it is a free variable. The surface density falls by the factor q = (1 − p)·s per layer. With lam = −ln(1 − p), the trailing length Ls = 1/(lam/a + k/G) is the thickness over which the dopant concentration falls by the factor e.
-/

open Real

namespace BurialAndDesorptionOfASurface

/-- The share of the surface dopant that is eventually buried, p·s/(1 − q), and the share that desorbs, (1 − s)/(1 − q), add up to one. -/
theorem buried_share_add_desorbed_share_eq_one (p k a G s q : ℝ) (hp : 0 < p) (hk : 0 < k) (ha : 0 < a) (hG : 0 < G) (hne : 1 - q ≠ 0)
    (es : s = exp ((-k) * a / G)) (eq : q = (1 - p) * s) :
    p * s / (1 - q) + (1 - s) / (1 - q) = 1 := by
  subst eq es
  grind

/-- At fixed p, the derivative of the buried share p·t/(1 − (1 − p)·t) with respect to the survival fraction t is p/(1 − (1 − p)·t)². -/
theorem deriv_buried_share_wrt_survival_fraction (p t : ℝ) (hp : 0 < p) (ht : 0 < t) (hne : 1 - (1 - p) * t ≠ 0)
    (hne1 : (1 - (1 - p) * t) ^ 2 ≠ 0) :
    deriv (fun t ↦ p * t / (1 - (1 - p) * t)) t = p / (1 - (1 - p) * t) ^ 2 := by
  have hder : HasDerivAt (fun t ↦ p * t / (1 - (1 - p) * t)) _ t :=
    ((hasDerivAt_id' _).const_mul p).fun_div (((hasDerivAt_id' _).const_mul (1 - p)).const_sub 1) hne
  rw [hder.deriv]
  ring

/-- At fixed lam, a and k, the derivative of the trailing length with respect to the growth rate G is k·Ls²/G². -/
theorem deriv_trailing_length_wrt_growth_rate (k a G lam Ls : ℝ) (hk : 0 < k) (ha : 0 < a) (hG : 0 < G) (hlam : 0 < lam)
    (eLs : Ls = 1 / (lam / a + k / G)) :
    deriv (fun G ↦ 1 / (lam / a + k / G)) G = k * Ls ^ 2 / G ^ 2 := by
  subst eLs
  have hder : HasDerivAt (fun G ↦ 1 / (lam / a + k / G)) _ G :=
    (hasDerivAt_const _ 1).fun_div (((hasDerivAt_const _ k).fun_div (hasDerivAt_id' _) (by positivity)).const_add (lam / a)) (by positivity)
  rw [hder.deriv]
  field_simp
  ring

/-- Desorption contributes the fraction k·Ls/G of the inverse trailing length, and the remaining fraction equals the burial contribution lam·Ls/a. -/
theorem one_sub_desorption_share_eq_burial_share_of_inverse_length (k a G lam Ls : ℝ) (hk : 0 < k) (ha : 0 < a) (hG : 0 < G) (hlam : 0 < lam)
    (eLs : Ls = 1 / (lam / a + k / G)) :
    1 - k * Ls / G = lam * Ls / a := by
  subst eLs
  field_simp
  ring

end BurialAndDesorptionOfASurface
